import Mathlib

/-!
# First degeneracy correction to the quasi-ballistic current

A quasi-ballistic transistor channel has one parabolic subband (mass m, valley degeneracy g_v) and elastic backscattering with constant coefficient r. Write b = (1−r)/(1+r) and y = exp(−qV_D/kT), with drain voltage V_D, elementary charge q and temperature T. Q is the magnitude of the mobile charge per area at the source barrier top, W the channel width, and v_T = √(2kT/(πm)).

Two results are taken as premises. Boltzmann statistics gives a current I₀ with

I₀/(WQv_T) = (1−r)(1−y)/(1+r+(1−r)y).

Fermi–Dirac statistics at the same Q and r gives I/I₀ = 1 + Cν + O(ν²), with filling ν = Q/(qN), N = g_v·mkT/(πħ²), and

C = (1+b)/(1+by) · [(1+by²)/(2(1+by)) − (1+y)/(2√2)].

The theorems rewrite the Boltzmann expression and evaluate C at y = 1 (zero-bias limit) and y = 0 (saturation limit).
-/

open Real

namespace FirstDegeneracyCorrectionToTheQuasi

/-- The normalized Boltzmann current (1−r)(1−y)/(1+r+(1−r)y) equals b(1−y)/(1+by), where b = (1−r)/(1+r). -/
theorem boltzmann_current_in_terms_of_backscattering_factor (r y : ℝ) (hr : 0 < r) (hy : 0 < y) (hne : 1 + r + (1 - r) * y ≠ 0)
    (hne1 : 1 + (1 - r) / (1 + r) * y ≠ 0) :
    (1 - r) * (1 - y) / (1 + r + (1 - r) * y) = (1 - r) / (1 + r) * (1 - y) / (1 + (1 - r) / (1 + r) * y) := by
  field_simp

/-- At zero drain bias (y = 1), the coefficient C of the first degeneracy correction equals −(√2−1)/2 for every b > 0. -/
theorem degeneracy_coefficient_at_zero_bias (b : ℝ) (hb : 0 < b) :
    (1 + b) / (1 + b * 1) * ((1 + b * 1 ^ 2) / (2 * (1 + b * 1)) - (1 + 1) / (2 * √2)) = (-(√2 - 1)) / 2 := by
  grind

/-- In saturation (y = 0), the coefficient C of the first degeneracy correction equals (2−√2)(1+b)/4 for b > 0. -/
theorem degeneracy_coefficient_in_saturation (b : ℝ) (hb : 0 < b) (hne : 1 + b * 0 ≠ 0) (hne1 : 2 * (1 + b * 0) ≠ 0) :
    (1 + b) / (1 + b * 0) * ((1 + b * 0 ^ 2) / (2 * (1 + b * 0)) - (1 + 0) / (2 * √2)) = (2 - √2) * (1 + b) / 4 := by
  grind

end FirstDegeneracyCorrectionToTheQuasi
